import Mathlib

/-!
# Two steps towards a variational effective potential for a quantum coordinate with friction

A coordinate q of mass M in a potential V is in equilibrium at temperature T. Friction comes from harmonic oscillators, each with potential energy ½·m·om²·(Y − kap·q)², where m is its mass, Y its coordinate, om its angular frequency and kap its coupling. Imaginary-time paths are expanded in modes with Matsubara frequencies nu = 2πn·k_BT/ħ, n ≥ 1. The symbols y and z are the nth Fourier amplitudes of Y and q, here taken real and positive.

Eliminating the oscillators gives mode n of q the coefficient Dₙ = nu² + nu·γ̂(nu), with γ̂ the Laplace transform of the friction kernel. A trial parabola of curvature MΩ² bounds the effective potential of the path's time average from above by Vₐ + k_BT·Σₙ f(Ω²/Dₙ), where Vₐ is V smeared with a Gaussian and f(x) = ln(1 + x) − x/(1 + x). Thus x stands for Ω²/Dₙ.
-/

open Real

namespace TwoStepsTowardsAVariationalEffective

/-- For positive real amplitudes and parameters, the kinetic plus potential term nu²·y² + om²·(y − kap·z)² of one oscillator mode equals (nu² + om²) times the square of the shifted amplitude y − om²·kap·z/(nu² + om²), plus the remainder om²·kap²·nu²·z²/(nu² + om²), which does not contain y. -/
theorem bath_mode_action_complete_square (y z nu om kap : ℝ) (hy : 0 < y) (hz : 0 < z) (hnu : 0 < nu) (hom : 0 < om)
    (hkap : 0 < kap) :
    nu ^ 2 * y ^ 2 + om ^ 2 * (y - kap * z) ^ 2 = (nu ^ 2 + om ^ 2) * (y - om ^ 2 * kap * z / (nu ^ 2 + om ^ 2)) ^ 2 + om ^ 2 * kap ^ 2 * nu ^ 2 * z ^ 2 / (nu ^ 2 + om ^ 2) := by
  field_simp
  ring

/-- For x > 0, the contribution f(x) = ln(1 + x) − x/(1 + x) of one mode to the variational bound, in units of k_BT, has derivative x/(1 + x)² with respect to x. -/
theorem deriv_variational_bound_mode_term (x : ℝ) (hx : 0 < x) :
    deriv (fun x ↦ log (1 + x) - x / (1 + x)) x = x / (1 + x) ^ 2 := by
  have hder : HasDerivAt (fun x ↦ log (1 + x) - x / (1 + x)) _ x :=
    (((hasDerivAt_id' _).const_add 1).log (by positivity)).fun_sub ((hasDerivAt_id' _).fun_div ((hasDerivAt_id' _).const_add 1) (by positivity))
  rw [hder.deriv]
  field_simp
  ring

end TwoStepsTowardsAVariationalEffective
